import Mathlib

/-!
# Monomer–dimer equilibrium in formic acid vapour: reaction order and error sensitivities

Formic acid vapour removes oxide from solder. It is taken as an ideal gas of monomers and dimers in equilibrium, with partial pressures p₁ and p₂ = K·p₁². In the theorems, Ps is the acid pressure P = p₁ + p₂, Ks is the dimerisation constant K (an inverse pressure), and xs is the dimer fraction x = p₂/P. With s = √(1 + 4KP), the monomer pressure is p₁ = 2P/(1 + s), and x = 1 − 2/(1 + s). Only monomers are assumed to react, at the rate r = k·p₁ with rate constant k, so the apparent reaction order is P·d(ln p₁)/dP. When K is inferred from the density ρ of the pure vapour, which is proportional to 1 + x at fixed pressure and temperature, relative errors are magnified by A = d(ln K)/d(ln ρ) = (1 + x)²/(x(1 − x)).
-/

open Real

namespace MonomerDimerEquilibriumInFormicAcid

/-- For K > 0, the apparent reaction order P·d(ln p₁)/dP equals 3/4 at the acid pressure P = 3/(4K). -/
theorem apparent_order_eq_three_quarters_at_crossover_pressure (Ks : ℝ) (hKs : 0 < Ks) :
    3 / (4 * Ks) * deriv (fun Ps ↦ log (2 * Ps / (1 + √(1 + 4 * Ks * Ps)))) (3 / (4 * Ks)) = 3 / 4 := by
  have hder : HasDerivAt (fun Ps ↦ log (2 * Ps / (1 + √(1 + 4 * Ks * Ps)))) _ (3 / (4 * Ks)) :=
    (((hasDerivAt_id' _).const_mul 2).fun_div (((((hasDerivAt_id' _).const_mul (4 * Ks)).const_add 1).sqrt (by positivity)).const_add 1) (by positivity)).log (by positivity)
  rw [hder.deriv]
  field_simp
  ring

/-- At fixed acid pressure P > 0 and for K > 0, the derivative of ln p₁ with respect to K is −p₁/s. -/
theorem deriv_log_monomer_pressure_wrt_dimerisation_constant (Ps Ks : ℝ) (hPs : 0 < Ps) (hKs : 0 < Ks) :
    deriv (fun Ks ↦ log (2 * Ps / (1 + √(1 + 4 * Ks * Ps)))) Ks = (-2) * Ps / (1 + √(1 + 4 * Ks * Ps)) / √(1 + 4 * Ks * Ps) := by
  have hder : HasDerivAt (fun Ks ↦ log (2 * Ps / (1 + √(1 + 4 * Ks * Ps)))) _ Ks :=
    ((hasDerivAt_const _ (2 * Ps)).fun_div ((((((hasDerivAt_id' _).const_mul 4).mul_const Ps).const_add 1).sqrt (by positivity)).const_add 1) (by positivity)).log (by positivity)
  rw [hder.deriv]
  field_simp
  ring

/-- For a dimer fraction x > 0 with x ≠ 1, the error magnification factor (1 + x)²/(x(1 − x)) equals 8 + (1 − 3x)²/(x(1 − x)). -/
theorem density_error_magnification_eq_eight_add_remainder (xs : ℝ) (hxs : 0 < xs) (hne : xs * (1 - xs) ≠ 0) :
    (1 + xs) ^ 2 / (xs * (1 - xs)) = 8 + (1 - 3 * xs) ^ 2 / (xs * (1 - xs)) := by
  grind

/-- At fixed acid pressure P > 0 and for K > 0, the dimer fraction satisfies K·dx/dK = x/s. -/
theorem dimer_fraction_sensitivity_to_dimerisation_constant (Ps Ks : ℝ) (hPs : 0 < Ps) (hKs : 0 < Ks) :
    Ks * deriv (fun Ks ↦ 1 - 2 / (1 + √(1 + 4 * Ks * Ps))) Ks = (1 - 2 / (1 + √(1 + 4 * Ks * Ps))) / √(1 + 4 * Ks * Ps) := by
  have hder : HasDerivAt (fun Ks ↦ 1 - 2 / (1 + √(1 + 4 * Ks * Ps))) _ Ks :=
    ((hasDerivAt_const _ 2).fun_div ((((((hasDerivAt_id' _).const_mul 4).mul_const Ps).const_add 1).sqrt (by positivity)).const_add 1) (by positivity)).const_sub 1
  rw [hder.deriv]
  grind

end MonomerDimerEquilibriumInFormicAcid
